import Mathlib

/-!
# Bipolar charge loss in a floating-body pillar after its bitline falls

An npn pillar (bitline, floating body, storage node) discharges after its bitline falls to zero. Assumed are constant capacitances, low injection, quasi-static diffusion and a reverse-biased storage junction. The base current is I_B = I_B0·(exp(V/V_T) − 1), with body potential V and thermal voltage V_T. The collector current is I_C = bs·I_B, with gain bs.

Ws is the neutral body's length, xs the distance from its bitline edge, Ls the electron diffusion length and Ds the electron diffusivity. kb and ks are the total capacitances of body and storage node. kc is their mutual capacitance; "feedback" means the potential changes induced through it.

With t the time since the fall and V_b the body potential just afterwards, ss = t·I_B0/(kb·V_T), vs = V_b/V_T, aa = I_C(V_b)·t/(kb·V_T) and zs = aa/bs. Without feedback and for ss ≪ 1, the storage potential drops by approximately (kb·V_T/ks)·bs·ln(1 + aa/bs).
-/

open Real

namespace BipolarChargeLossInAFloating

/-- For the electron profile sinh((Ws − xs)/Ls)/sinh(Ws/Ls), normalized to 1 at the bitline edge, the diffusion flux at the storage edge xs = Ws is Ds/(Ls·sinh(Ws/Ls)). -/
theorem electron_diffusion_flux_at_storage_edge (Ws Ls Ds : ℝ) (hWs : 0 < Ws) (hLs : 0 < Ls) (hDs : 0 < Ds) :
    (-Ds) * deriv (fun xs ↦ sinh ((Ws - xs) / Ls) / sinh (Ws / Ls)) Ws = Ds / (Ls * sinh (Ws / Ls)) := by
  have hder : HasDerivAt (fun xs ↦ sinh ((Ws - xs) / Ls) / sinh (Ws / Ls)) _ Ws :=
    (((hasDerivAt_id' _).const_sub Ws).div_const Ls).sinh.div_const (sinh (Ws / Ls))
  rw [hder.deriv]
  simp
  ring

/-- With y = 1 − exp(−ss) + exp(−vs)·exp(−ss), the reduced body potential V/V_T = −ln y has the derivative −(1/y − 1) with respect to the reduced time ss. This is the discharge equation without feedback, d(V/V_T)/d(ss) = −(exp(V/V_T) − 1). -/
theorem body_potential_satisfies_discharge_equation (ss vs : ℝ) (hss : 0 < ss) (hvs : 0 < vs)
    (hne : 1 - exp (-ss) + exp (-vs) * exp (-ss) ≠ 0) :
    deriv (fun ss ↦ -log (1 - exp (-ss) + exp (-vs) * exp (-ss))) ss = -(1 / (1 - exp (-ss) + exp (-vs) * exp (-ss)) - 1) := by
  have hder : HasDerivAt (fun ss ↦ -log (1 - exp (-ss) + exp (-vs) * exp (-ss))) _ ss :=
    ((((hasDerivAt_id' _).fun_neg.exp.const_sub 1).fun_add ((hasDerivAt_id' _).fun_neg.exp.const_mul (exp (-vs)))).log hne).fun_neg
  rw [hder.deriv]
  grind

/-- The storage drop per unit body drop with feedback, (bs·kb + kc)/(ks + bs·kc), is the sum of a conducted part bs·C*/ks and an induced part kc/ks. Here C* = (kb·ks − kc²)/(ks + bs·kc) is the effective body capacitance. -/
theorem feedback_drop_splits_into_conducted_and_induced_parts (kb ks kc bs : ℝ) (hkb : 0 < kb) (hks : 0 < ks) (hkc : 0 < kc) (hbs : 0 < bs) :
    (bs * kb + kc) / (ks + bs * kc) = bs * (kb * ks - kc ^ 2) / (ks + bs * kc) / ks + kc / ks := by
  field_simp
  ring

/-- The storage drop per unit body drop with feedback, (bs·kb + kc)/(ks + bs·kc), divided by its value without feedback, bs·kb/ks, equals (1 + kc/(bs·kb))/(1 + bs·kc/ks). -/
theorem ratio_of_storage_drops_with_and_without_feedback (kb ks kc bs : ℝ) (hkb : 0 < kb) (hks : 0 < ks) (hkc : 0 < kc) (hbs : 0 < bs) :
    (bs * kb + kc) / (ks + bs * kc) / (bs * kb / ks) = (1 + kc / (bs * kb)) / (1 + bs * kc / ks) := by
  field_simp

/-- At fixed aa, the short-time storage drop in units of kb·V_T/ks, bs·ln(1 + aa/bs), has the derivative ln(1 + aa/bs) − (aa/bs)/(1 + aa/bs) with respect to the gain bs. -/
theorem derivative_of_short_time_loss_with_respect_to_gain (bs aa : ℝ) (hbs : 0 < bs) (haa : 0 < aa) :
    deriv (fun bs ↦ bs * log (1 + aa / bs)) bs = log (1 + aa / bs) - aa / bs / (1 + aa / bs) := by
  have hder : HasDerivAt (fun bs ↦ bs * log (1 + aa / bs)) _ bs :=
    (hasDerivAt_id' _).fun_mul ((((hasDerivAt_const _ aa).fun_div (hasDerivAt_id' _) (by positivity)).const_add 1).log (by positivity))
  rw [hder.deriv]
  field_simp
  ring

/-- The slope of the reduced short-time storage drop against gain, written as ln(1 + zs) − zs/(1 + zs), has the derivative zs/(1 + zs)² with respect to zs for zs > 0. -/
theorem derivative_of_loss_versus_gain_slope (zs : ℝ) (hzs : 0 < zs) :
    deriv (fun zs ↦ log (1 + zs) - zs / (1 + zs)) zs = zs / (1 + zs) ^ 2 := by
  have hder : HasDerivAt (fun zs ↦ log (1 + zs) - zs / (1 + zs)) _ zs :=
    (((hasDerivAt_id' _).const_add 1).log (by positivity)).fun_sub ((hasDerivAt_id' _).fun_div ((hasDerivAt_id' _).const_add 1) (by positivity))
  rw [hder.deriv]
  field_simp
  ring

end BipolarChargeLossInAFloating
